import Mathlib

/-!
# Hard-cube model: elastic impact and escape from the well

A molecule of mass m hits a flat surface, modelled as a freely moving cube of mass M. Only motion along the surface normal matters, and the impact is elastic and instantaneous. The molecule is lighter than the cube, and r = m/M. Before the impact, u is the speed of the molecule towards the surface and v is the cube velocity, positive outwards. After it, up and Vp are the velocities of molecule and cube, both positive outwards.

The attraction is a square well of depth D whose outer edge is at rest. Inside it, w = √(2D/m) is the smallest outward speed with which the molecule can escape. The cutoff energy is the incident normal energy at which a cube at rest returns the molecule with exactly this speed; divided by D, it is 4r/(1 − r)².
-/

open Real

namespace HardCubeModelElasticImpactAnd

/-- With the rebound velocity up = ((1 − r)u + 2v)/(1 + r) and the cube velocity Vp = up − u − v, the total momentum divided by M is the same before and after the impact. -/
theorem impact_conserves_momentum (u r v up Vp : ℝ) (hu : 0 < u) (hr : 0 < r) (eup : up = ((1 - r) * u + 2 * v) / (1 + r))
    (eVp : Vp = up - u - v) :
    r * up + Vp = (-r) * u + v := by
  subst eVp eup
  field_simp
  ring

/-- With the same two velocities after the impact, the total kinetic energy of molecule and cube, divided by M/2, is the same before and after. -/
theorem impact_conserves_kinetic_energy (u r v up Vp : ℝ) (hu : 0 < u) (hr : 0 < r) (eup : up = ((1 - r) * u + 2 * v) / (1 + r))
    (eVp : Vp = up - u - v) :
    r * up ^ 2 + Vp ^ 2 = r * u ^ 2 + v ^ 2 := by
  subst eVp eup
  field_simp
  ring

/-- If the cube velocity is ((1 + r)w − (1 − r)u)/2, the rebound formula gives the molecule exactly the escape speed w. -/
theorem rebound_at_critical_cube_velocity_eq_escape_speed (u w r : ℝ) (hu : 0 < u) (hw : 0 < w) (hr : 0 < r) :
    ((1 - r) * u + 2 * (((1 + r) * w - (1 - r) * u) / 2)) / (1 + r) = w := by
  field_simp
  ring

/-- At the cutoff energy, the energy of the molecule in the well, in units of the well depth, gives (1 + r)² when multiplied by (1 − r)². This is the threshold condition for escape after impact on a cube at rest. -/
theorem cutoff_energy_satisfies_escape_threshold (r : ℝ) (hr : 0 < r) (hne : (1 - r) ^ 2 ≠ 0) :
    (1 - r) ^ 2 * (4 * r / (1 - r) ^ 2 + 1) = (1 + r) ^ 2 := by
  grind

end HardCubeModelElasticImpactAnd
